import Mathlib

/-!
# Velocity and acceleration in Coulomb scattering

Two classical, non-relativistic point charges q₁ and q₂ with reduced mass m_r scatter off each other under the Coulomb force alone. Their relative motion is that of one particle around a force centre at the origin. It arrives from x = −∞ with velocity (g, 0), where g > 0, along the line y = b, where b > 0 is the impact parameter.

The symbol th is the polar angle of the particle in radians, which starts at π and decreases. The number bt is b₀/b with b₀ = q₁q₂/(4πε₀m_r g²), positive for repulsion and negative for attraction. U = (sin th − bt·(1 + cos th))/b is the inverse distance 1/r from the force centre at those angles the particle passes through. The angular velocity is −b·g·U².
-/

open Real

namespace VelocityAndAccelerationInCoulombScattering

/-- For a polar angle th > 0, the angular velocity −b·g·U² times the derivative of the x-velocity g·(1 − bt·sin th) with respect to th equals the x-component of the Coulomb acceleration, bt·b·g²·U²·cos th. -/
theorem x_velocity_rate_eq_coulomb_acceleration (bt b g th U : ℝ) (hb : 0 < b) (hg : 0 < g) (hth : 0 < th)
    (eU : U = (sin th - bt * (1 + cos th)) / b) :
    (-b) * g * U ^ 2 * deriv (fun th ↦ g * (1 - bt * sin th)) th = bt * b * g ^ 2 * U ^ 2 * cos th := by
  subst eU
  have hder : HasDerivAt (fun th ↦ g * (1 - bt * sin th)) _ th :=
    (((hasDerivAt_id' _).sin.const_mul bt).const_sub 1).const_mul g
  rw [hder.deriv]
  ring

/-- For a polar angle th > 0, the angular velocity −b·g·U² times the derivative of the y-velocity g·bt·(1 + cos th) with respect to th equals the y-component of the Coulomb acceleration, bt·b·g²·U²·sin th. -/
theorem y_velocity_rate_eq_coulomb_acceleration (bt b g th U : ℝ) (hb : 0 < b) (hg : 0 < g) (hth : 0 < th)
    (eU : U = (sin th - bt * (1 + cos th)) / b) :
    (-b) * g * U ^ 2 * deriv (fun th ↦ g * bt * (1 + cos th)) th = bt * b * g ^ 2 * U ^ 2 * sin th := by
  subst eU
  have hder : HasDerivAt (fun th ↦ g * bt * (1 + cos th)) _ th :=
    ((hasDerivAt_id' _).cos.const_add 1).const_mul (g * bt)
  rw [hder.deriv]
  ring

end VelocityAndAccelerationInCoulombScattering
